import Mathlib

/-!
# Spreading of a boron delta layer by kick-out, and the error from omitting unmoved atoms

Boron starts at x = 0 in an infinite crystal. Independent, immobile substitutional atoms are kicked out at constant rate g into driftless flights, taken as instantaneous, with migration length lam. The number of flights per atom after time t is Poisson distributed with mean a = gt. Concentrations are divided by the initial dose.

At wavenumber k, phi = 1/(1 + k²·lam²) is the Fourier transform of one flight's displacement density, and chat = exp(−a·k²·lam²/(1 + k²·lam²)) is that of the full profile, whose variance is 2·a·lam².

Wrongly omitting the fraction exp(−a) of atoms that never moved gives the transform exp(−a)·(exp(a·phi) − 1). Rescaling this truncated profile to unit area gives the wrong variance vw = 2·a·lam²/(1 − exp(−a)). A transform's value at k = 0 is the profile's area.
-/

open Real

namespace SpreadingOfABoronDeltaLayer

/-- With the unmoved atoms omitted, the transform at k = 0 equals 1 − exp(−a), the fraction of atoms that have made at least one flight. -/
theorem truncated_transform_at_zero_eq_moved_fraction (a lam : ℝ) (ha : 0 < a) (hlam : 0 < lam) (hne : 1 + 0 ^ 2 * lam ^ 2 ≠ 0) :
    exp (-a) * (exp (a * (1 / (1 + 0 ^ 2 * lam ^ 2))) - 1) = 1 - exp (-a) := by
  simp only [Real.exp_add, Real.exp_sub, Real.exp_neg]
  field_simp
  ring

/-- The transform of the full profile equals 1 at k = 0, so the profile holds the whole dose. -/
theorem full_transform_at_zero_eq_one (a lam : ℝ) (ha : 0 < a) (hlam : 0 < lam) (hne : 1 + 0 ^ 2 * lam ^ 2 ≠ 0) :
    exp ((-a) * 0 ^ 2 * lam ^ 2 / (1 + 0 ^ 2 * lam ^ 2)) = 1 := by
  norm_num

/-- At fixed k and lam, the derivative of the full profile's transform chat with respect to a = gt equals −(1 − phi)·chat. -/
theorem full_transform_satisfies_balance_equation (a lam k chat phi : ℝ) (ha : 0 < a) (hlam : 0 < lam) (hne : 1 + k ^ 2 * lam ^ 2 ≠ 0)
    (echat : chat = exp ((-a) * k ^ 2 * lam ^ 2 / (1 + k ^ 2 * lam ^ 2)))
    (ephi : phi = 1 / (1 + k ^ 2 * lam ^ 2)) :
    deriv (fun a ↦ exp ((-a) * k ^ 2 * lam ^ 2 / (1 + k ^ 2 * lam ^ 2))) a = (-(1 - phi)) * chat := by
  subst ephi echat
  have hder : HasDerivAt (fun a ↦ exp ((-a) * k ^ 2 * lam ^ 2 / (1 + k ^ 2 * lam ^ 2))) _ a :=
    ((((hasDerivAt_id' _).fun_neg.mul_const (k ^ 2)).mul_const (lam ^ 2)).div_const (1 + k ^ 2 * lam ^ 2)).exp
  rw [hder.deriv]
  field_simp
  ring

/-- The variance vw, obtained by omitting the unmoved atoms and rescaling to unit area, exceeds the correct variance 2·a·lam² by the relative amount 1/(exp(a) − 1). -/
theorem relative_error_of_truncated_variance (a lam vw : ℝ) (ha : 0 < a) (hlam : 0 < lam) (hne : 1 - exp (-a) ≠ 0)
    (hne1 : exp a - 1 ≠ 0) (evw : vw = 2 * a * lam ^ 2 / (1 - exp (-a))) :
    (vw - 2 * a * lam ^ 2) / (2 * a * lam ^ 2) = 1 / (exp a - 1) := by
  subst evw
  simp only [Real.exp_add, Real.exp_sub, Real.exp_neg]
  field_simp
  ring

end SpreadingOfABoronDeltaLayer
